import Mathlib

/-!
# Refreezing time of a plane layer cooled through an external resistance

A plane liquid layer of thickness z, initially at its melting point, freezes from one face through an isothermal wall joined by the area-specific resistance rr to a sink DD below the melting point. Heat flow is one-dimensional. The solid has conductivity kk and latent heat per volume LL; p = kk·rr is the solid thickness with resistance rr.

These results are taken as given. Without heat capacities, the freezing time is t₀ = (LL/DD)·(z²/(2·kk)+rr·z). Heat capacities CC (solid, per volume) and CW (wall, per area) delay freezing by at most τ = CC·z²·(3p+z)/(6·kk·(p+z)) + CW·rr·z/(p+z). This bound uses the steady profile u(x) = DD·(z−x)/(p+z) of the temperature deficit below the melting point, at distance x from the wall.

Measured freezing times tt are fitted by the line tt/z = pa + pb·z, with intercept pa and slope pb. All quantities are positive.
-/

open Real

namespace RefreezingTimeOfAPlaneLayer

/-- In the quasi-steady freezing time, the ratio of the frozen solid's term z²/(2·kk) to the external resistance's term rr·z is z/(2·kk·rr). -/
theorem ratio_of_solid_term_to_external_resistance_term (z kk rr : ℝ) (hz : 0 < z) (hkk : 0 < kk) (hrr : 0 < rr) :
    z ^ 2 / (2 * kk) / (rr * z) = z / (2 * kk * rr) := by
  field_simp

/-- At fixed time tt, intercept pa and slope pb, the derivative of the fit residual tt/z − pa − pb·z with respect to the thickness z is −(tt/z² + pb). -/
theorem derivative_of_fit_residual_with_respect_to_thickness (z tt pa pb : ℝ) (hz : 0 < z) (htt : 0 < tt) (hpa : 0 < pa) (hpb : 0 < pb) :
    deriv (fun z ↦ tt / z - pa - pb * z) z = -(tt / z / z + pb) := by
  have hder : HasDerivAt (fun z ↦ tt / z - pa - pb * z) _ z :=
    (((hasDerivAt_const _ tt).fun_div (hasDerivAt_id' _) (by positivity)).sub_const pa).fun_sub ((hasDerivAt_id' _).const_mul pb)
  rw [hder.deriv]
  ring

/-- For the steady profile u, the heat flux −kk·du/dx conducted toward the wall at any x > 0 equals the flux (DD − u(0))/rr through the external resistance, where u(0) = DD·z/(kk·rr + z). -/
theorem steady_flux_in_solid_equals_flux_through_external_resistance (x z kk rr DD : ℝ) (hx : 0 < x) (hz : 0 < z) (hkk : 0 < kk) (hrr : 0 < rr) (hDD : 0 < DD) :
    (-kk) * deriv (fun x ↦ DD * (z - x) / (kk * rr + z)) x = (DD - DD * z / (kk * rr + z)) / rr := by
  have hder : HasDerivAt (fun x ↦ DD * (z - x) / (kk * rr + z)) _ x :=
    (((hasDerivAt_id' _).const_sub z).const_mul DD).div_const (kk * rr + z)
  rw [hder.deriv]
  field_simp
  ring

/-- The ratio of the delay bound τ to the quasi-steady freezing time t₀ equals [(Ste/3)·z·(3p + z) + 2p·CW·DD/LL]/[(p + z)(2p + z)], where Ste = CC·DD/LL is the Stefan number and p = kk·rr. -/
theorem delay_bound_relative_to_quasi_steady_time (z kk rr LL DD CC CW : ℝ) (hz : 0 < z) (hkk : 0 < kk) (hrr : 0 < rr) (hLL : 0 < LL)
    (hDD : 0 < DD) (hCC : 0 < CC) (hCW : 0 < CW) :
    (CC * z ^ 2 * (3 * kk * rr + z) / (6 * kk * (kk * rr + z)) + CW * rr * z / (kk * rr + z)) / (LL / DD * (z ^ 2 / (2 * kk) + rr * z)) = (CC * DD / (3 * LL) * z * (3 * kk * rr + z) + 2 * kk * rr * CW * DD / LL) / ((kk * rr + z) * (2 * kk * rr + z)) := by
  field_simp
  ring

/-- The denominator (p + z)(2p + z) of the relative delay bound τ/t₀ equals z·(3p + z) + 2p². -/
theorem expansion_of_relative_delay_bound_denominator (z p : ℝ) (hz : 0 < z) (hp : 0 < p) :
    (p + z) * (2 * p + z) = z * (3 * p + z) + 2 * p ^ 2 := by
  ring

end RefreezingTimeOfAPlaneLayer
